import Mathlib

/-!
# Least dose for laser debonding with Gaussian pulses

Laser pulses centred on a square grid ablate a release layer holding a wafer on a glass carrier. Each has the fluence F₀ exp(−2r²/w²), where r is the distance from its centre and w the 1/e² radius. A point is released when a single pulse gives it at least the uniform threshold fluence Ft; pulses act independently. The ratio x = F₀/Ft is taken above 1, and log is the natural logarithm.

A pulse has the energy En = πw²xFt/2 and releases a disc of squared radius w² log x/2. The largest grid pitch that releases every point has the square w² log x. The mean dose is the pulse energy divided by the squared pitch. With q = w², the squared beam radius, x equals 2En/(πqFt). The theorems are algebra and calculus steps that start from these expressions.
-/

open Real

namespace LeastDoseForLaserDebondingWith

/-- The energy needed to bring the released disc just to threshold, π(w² log x/2)Ft, divided by the pulse energy πw²xFt/2, equals (log x)/x. -/
theorem threshold_energy_share_eq_log_div (w Ft x : ℝ) (hw : 0 < w) (hFt : 0 < Ft) (hx : 0 < x) :
    π * (w ^ 2 * log x / 2) * Ft / (π * w ^ 2 * x * Ft / 2) = log x / x := by
  field_simp

/-- For x > 0, the needed share of the pulse energy, (log x)/x, has the derivative (1 − log x)/x² with respect to x. -/
theorem deriv_threshold_energy_share (x : ℝ) (hx : 0 < x) :
    deriv (fun x ↦ log x / x) x = (1 - log x) / x ^ 2 := by
  have hder : HasDerivAt (fun x ↦ log x / x) _ x :=
    ((hasDerivAt_id' _).log (by positivity)).fun_div (hasDerivAt_id' _) (by positivity)
  rw [hder.deriv]
  field_simp

/-- For log x ≠ 0, the pulse energy divided by the squared largest pitch w² log x equals (π/2)Ft·x/log x. This mean dose does not contain the beam radius w. -/
theorem mean_dose_at_largest_pitch (w Ft x : ℝ) (hw : 0 < w) (hFt : 0 < Ft) (hx : 0 < x) (hne : w ^ 2 * log x ≠ 0)
    (hne1 : log x ≠ 0) :
    π * w ^ 2 * x * Ft / 2 / (w ^ 2 * log x) = π / 2 * Ft * x / log x := by
  field_simp

/-- For x > 0 with log x ≠ 0, the factor x/log x of the mean dose has the derivative (log x − 1)/(log x)² with respect to x. -/
theorem deriv_dose_factor (x : ℝ) (hx : 0 < x) (hne : log x ≠ 0) (hne1 : (log x) ^ 2 ≠ 0) :
    deriv (fun x ↦ x / log x) x = (log x - 1) / (log x) ^ 2 := by
  have hder : HasDerivAt (fun x ↦ x / log x) _ x :=
    (hasDerivAt_id' _).fun_div ((hasDerivAt_id' _).log (by positivity)) hne
  rw [hder.deriv]
  field_simp

/-- At fixed pulse energy En and threshold Ft, the squared largest pitch q log(2En/(πqFt)) has the derivative log(2En/(πqFt)) − 1 with respect to the squared beam radius q. -/
theorem deriv_squared_pitch_at_fixed_pulse_energy (Ft En q : ℝ) (hFt : 0 < Ft) (hEn : 0 < En) (hq : 0 < q) :
    deriv (fun q ↦ q * log (2 * En / (π * q * Ft))) q = log (2 * En / (π * q * Ft)) - 1 := by
  have hder : HasDerivAt (fun q ↦ q * log (2 * En / (π * q * Ft))) _ q :=
    (hasDerivAt_id' _).fun_mul (((hasDerivAt_const _ (2 * En)).fun_div (((hasDerivAt_id' _).const_mul π).mul_const Ft) (by positivity)).log (by positivity))
  rw [hder.deriv]
  field_simp
  ring

end LeastDoseForLaserDebondingWith
